import Mathlib

/-!
# Sensitivity of line-edge roughness to resist blur

A model resist is exposed to lines of pitch p. Absorbed photons form a Poisson process of density N[1 + m cos kx], k = 2π/p. Each is spread by a normalised Gaussian of standard deviation s, the blur, and the edge is the contour where the summed field equals N. In the theorems, v = ks = 2πs/p is the dimensionless blur and log is the natural logarithm.

The following results are taken as premises. To first order in the fluctuations, the standard deviation of the edge position is σₓ = exp(v²/2)/(2m√(πN)·v). For the position averaged along the edge over a length L ≫ s, it is σ_L ≈ σₓ√(2√π·s/L). At fixed N, m, p and L, therefore, σₓ is proportional to exp(v²/2)/v and this approximate σ_L to √v·exp(v²/2)/v. The theorems compute their logarithmic sensitivities to blur, v times the v-derivative of the logarithm.
-/

open Real

namespace SensitivityOfLineEdgeRoughnessTo

/-- For v > 0, the blur factor exp(v²/2)/v of the pointwise roughness σₓ has the logarithmic sensitivity v² − 1 with respect to v. -/
theorem pointwise_roughness_log_sensitivity_to_blur (v : ℝ) (hv : 0 < v) :
    v * deriv (fun v ↦ log (exp (v ^ 2 / 2) / v)) v = v ^ 2 - 1 := by
  have hder : HasDerivAt (fun v ↦ log (exp (v ^ 2 / 2) / v)) _ v :=
    ((((hasDerivAt_id' _).fun_pow 2).div_const 2).exp.fun_div (hasDerivAt_id' _) (by positivity)).log (by positivity)
  rw [hder.deriv]
  field_simp
  ring

/-- For v > 0, the blur factor √v·exp(v²/2)/v of σ_L, the scatter of the edge position averaged over a long length, has the logarithmic sensitivity v² − 1/2 with respect to v. -/
theorem averaged_roughness_log_sensitivity_to_blur (v : ℝ) (hv : 0 < v) :
    v * deriv (fun v ↦ log (√v * exp (v ^ 2 / 2) / v)) v = v ^ 2 - 1 / 2 := by
  have hder : HasDerivAt (fun v ↦ log (√v * exp (v ^ 2 / 2) / v)) _ v :=
    ((((hasDerivAt_id' _).sqrt (by positivity)).fun_mul (((hasDerivAt_id' _).fun_pow 2).div_const 2).exp).fun_div (hasDerivAt_id' _) (by positivity)).log (by positivity)
  rw [hder.deriv]
  field_simp
  rw [Real.sq_sqrt (by positivity)]
  ring

end SensitivityOfLineEdgeRoughnessTo
